import Mathlib

/-!
# Laser ablation: deposited energy and crater volume off the best focus

A laser pulse removes material from a flat target. The absorbed light follows the Beer–Lambert law: F0 is the absorbed fluence (energy per unit area) at the surface, al the attenuation coefficient and z the depth below the surface.

The beam is Gaussian with 1/e² radius w, and the crater depth is (1/al)·L, where L is the logarithm of the ratio of local incident fluence to threshold fluence. On the beam axis, at fixed pulse energy, the crater volume is greatest at L = 2, where the beam radius is w⁎. The symbol s is ln(w/w⁎), so that the axial value is L = 2 − 2s. The crater volume relative to its maximum is then L²·exp(2 − L)/4, for s < 1.
-/

open Real

namespace LaserAblationDepositedEnergyAndCrater

/-- The energy deposited per unit volume, taken as the negative derivative of the absorbed fluence with respect to depth, equals the attenuation coefficient times the fluence remaining at that depth. -/
theorem deposited_energy_density_eq_attenuation_mul_fluence (al z F0 : ℝ) (hal : 0 < al) (hz : 0 < z) (hF0 : 0 < F0) :
    -deriv (fun z ↦ F0 * exp ((-al) * z)) z = al * F0 * exp ((-al) * z) := by
  have hder : HasDerivAt (fun z ↦ F0 * exp ((-al) * z)) _ z :=
    ((hasDerivAt_id' _).const_mul (-al)).exp.const_mul F0
  rw [hder.deriv]
  ring

/-- With L = 2 − 2s, the relative crater volume L²·exp(2 − L)/4 equals (1 − s)²·exp(2s). -/
theorem relative_crater_volume_in_terms_of_log_radius_ratio (s : ℝ) :
    (2 - 2 * s) ^ 2 * exp (2 - (2 - 2 * s)) / 4 = (1 - s) ^ 2 * exp (2 * s) := by
  ring

end LaserAblationDepositedEnergyAndCrater
